import Mathlib

/-!
# Sensing window of a single-ended eight-transistor read port

A single-ended read bitline of eight-transistor memory cells has constant capacitance Cx and is precharged to the supply voltage Vx. Nothing recharges it during the read, whose elapsed time is tx. The selected port draws the constant current Ix if conducting, none if blocking. The other ports together leak between 0 and r·Ix. Until they reach ground, the lowest held-high voltage is Vx − r·Ix·tx/Cx and the highest discharged voltage is Vx − Ix·tx/Cx. The sensing window is the gap between these waveforms; for r < 1 it peaks at Vx·(1 − r). y is time in units of Cx·Vx/Ix, and lam is a scale factor. A detector's reference lies ux below the supply, with required margin mx on each side. In one variant, the read current is Ix·V/Kx at line voltages V below the knee voltage Kx.
-/

open Real

namespace SensingWindowOfASingleEnded

/-- At the time y·Cx·Vx/Ix, the ramp of the lowest held-high voltage has the value Vx·(1 − r·y). -/
theorem held_high_ramp_in_scaled_time (Vx Cx Ix y r : ℝ) (hVx : 0 < Vx) (hCx : 0 < Cx) (hIx : 0 < Ix) (hy : 0 < y) (hr : 0 < r) :
    Vx - r * Ix * (y * Cx * Vx / Ix) / Cx = Vx * (1 - r * y) := by
  field_simp

/-- The held-high ramp minus the discharged ramp, which is the window while both lines fall, has time derivative (Ix − r·Ix)/Cx. -/
theorem window_slope_while_both_lines_fall (Vx Cx Ix tx r : ℝ) (hVx : 0 < Vx) (hCx : 0 < Cx) (hIx : 0 < Ix) (htx : 0 < tx)
    (hr : 0 < r) :
    deriv (fun tx ↦ Vx - r * Ix * tx / Cx - (Vx - Ix * tx / Cx)) tx = (Ix - r * Ix) / Cx := by
  have hder : HasDerivAt (fun tx ↦ Vx - r * Ix * tx / Cx - (Vx - Ix * tx / Cx)) _ tx :=
    ((((hasDerivAt_id' _).const_mul (r * Ix)).div_const Cx).const_sub Vx).fun_sub ((((hasDerivAt_id' _).const_mul Ix).div_const Cx).const_sub Vx)
  rw [hder.deriv]
  ring

/-- Multiplying time and capacitance by the same positive factor lam leaves the held-high ramp unchanged. -/
theorem held_high_ramp_invariant_under_scaling_time_and_capacitance (Vx Cx Ix tx lam r : ℝ) (hVx : 0 < Vx) (hCx : 0 < Cx) (hIx : 0 < Ix) (htx : 0 < tx)
    (hlam : 0 < lam) (hr : 0 < r) :
    Vx - r * Ix * (lam * tx) / (lam * Cx) = Vx - r * Ix * tx / Cx := by
  field_simp

/-- The bound (ux − mx)/(ux + mx) on the leakage ratio for a fixed reference has derivative 2·mx/(ux + mx)² with respect to ux. -/
theorem derivative_of_fixed_reference_leakage_bound (ux mx : ℝ) (hux : 0 < ux) (hmx : 0 < mx) :
    deriv (fun ux ↦ (ux - mx) / (ux + mx)) ux = 2 * mx / (ux + mx) ^ 2 := by
  have hder : HasDerivAt (fun ux ↦ (ux - mx) / (ux + mx)) _ ux :=
    ((hasDerivAt_id' _).sub_const mx).fun_div ((hasDerivAt_id' _).add_const mx) (by positivity)
  rw [hder.deriv]
  ring

/-- At ux = Vx − mx, where the reference lies one margin above ground, the bound (ux − mx)/(ux + mx) on the leakage ratio equals 1 − 2·mx/Vx. -/
theorem leakage_bound_at_lowest_reference (Vx mx : ℝ) (hVx : 0 < Vx) (hmx : 0 < mx) (hne : Vx - mx + mx ≠ 0) :
    (Vx - mx - mx) / (Vx - mx + mx) = 1 - 2 * mx / Vx := by
  field_simp
  ring

/-- In units of the supply voltage, the expression 1 − r/(1 + r) for the peak window when both reads have the full leakage exceeds the worst-case peak 1 − r by r²/(1 + r). -/
theorem peak_gain_with_equal_leakage_in_both_reads (r : ℝ) (hr : 0 < r) :
    1 - r / (1 + r) - (1 - r) = r ^ 2 / (1 + r) := by
  field_simp
  ring

/-- The waveform V = Kx·exp(−(tx − tₖ)·Ix/(Cx·Kx)), with knee time tₖ = Cx·(Vx − Kx)/Ix, satisfies Cx·dV/dtx = −Ix·V/Kx, the equation of leakage-free discharge below the knee. -/
theorem exponential_tail_satisfies_discharge_equation_below_knee (Vx Cx Ix tx Kx : ℝ) (hVx : 0 < Vx) (hCx : 0 < Cx) (hIx : 0 < Ix) (htx : 0 < tx)
    (hKx : 0 < Kx) :
    Cx * deriv (fun tx ↦ Kx * exp ((-(tx - Cx * (Vx - Kx) / Ix)) * Ix / (Cx * Kx))) tx = (-Ix) * exp ((-(tx - Cx * (Vx - Kx) / Ix)) * Ix / (Cx * Kx)) := by
  have hder : HasDerivAt (fun tx ↦ Kx * exp ((-(tx - Cx * (Vx - Kx) / Ix)) * Ix / (Cx * Kx))) _ tx :=
    ((((hasDerivAt_id' _).sub_const (Cx * (Vx - Kx) / Ix)).fun_neg.mul_const Ix).div_const (Cx * Kx)).exp.const_mul Kx
  rw [hder.deriv]
  field_simp

/-- For r > 0, the function 1 − r + r·ln r, which is the lower bound on the peak window with a knee in units of the supply voltage, has derivative ln r with respect to r. -/
theorem derivative_of_lower_bound_on_peak_with_knee (r : ℝ) (hr : 0 < r) :
    deriv (fun r ↦ 1 - r + r * log r) r = log r := by
  have hder : HasDerivAt (fun r ↦ 1 - r + r * log r) _ r :=
    ((hasDerivAt_id' _).const_sub 1).fun_add ((hasDerivAt_id' _).fun_mul ((hasDerivAt_id' _).log (by positivity)))
  rw [hder.deriv]
  field_simp
  ring

end SensingWindowOfASingleEnded
